import Mathlib

/-!
# Hexadecapole moments and potential of an octahedral charge distribution

Point charges have octahedral symmetry about the origin, with the coordinate axes along the fourfold axes. Their hexadecapole moments Q₄₀ and Q₄₄c are charge-weighted sums of the Racah-normalised solid harmonics S40 = (35z⁴ − 30z²r² + 3r⁴)/8 and S44 = (√35/8)(x⁴ − 6x²y² + y⁴). Here x, y, z are coordinates, taken positive, and r2 = r² = x² + y² + z².

In the first two theorems, symmetry places equal charges at the cyclic permutations of (x, y, z). Summing x⁴ and x²y² over these permutations gives Aorb = x⁴ + y⁴ + z⁴ and Borb = x²y² + y²z² + z²x².

In the last theorem, (x, y, z) is a field point farther out than every charge. Kub = (5/2)(x⁴ + y⁴ + z⁴ − 3r⁴/5) is the cubic harmonic in the rank-4 potential, 4πε₀V₄ = Q₄₀·Kub/r⁹. Wrongly dropping Q₄₄c replaces Kub by S40.
-/

open Real

namespace HexadecapoleMomentsAndPotentialOfAn

/-- The axial harmonic S₄₀, summed over the three cyclic permutations of (x, y, z), equals (7/4)(Aorb − 3 Borb). -/
theorem s40_sum_over_cyclic_permutations (x y z Aorb Borb r2 S40 : ℝ) (hx : 0 < x) (hy : 0 < y) (hz : 0 < z)
    (eAorb : Aorb = x ^ 4 + y ^ 4 + z ^ 4)
    (eBorb : Borb = x ^ 2 * y ^ 2 + y ^ 2 * z ^ 2 + z ^ 2 * x ^ 2)
    (er2 : r2 = x ^ 2 + y ^ 2 + z ^ 2)
    (eS40 : S40 = (35 * z ^ 4 - 30 * z ^ 2 * r2 + 3 * r2 ^ 2) / 8) :
    S40 + (35 * x ^ 4 - 30 * x ^ 2 * r2 + 3 * r2 ^ 2) / 8 + (35 * y ^ 4 - 30 * y ^ 2 * r2 + 3 * r2 ^ 2) / 8 = 7 / 4 * (Aorb - 3 * Borb) := by
  subst eS40 er2 eBorb eAorb
  ring

/-- The m = 4 cosine harmonic S₄₄c, summed over the three cyclic permutations of (x, y, z), equals (√35/4)(Aorb − 3 Borb). -/
theorem s44c_sum_over_cyclic_permutations (x y z Aorb Borb S44 : ℝ) (hx : 0 < x) (hy : 0 < y) (hz : 0 < z)
    (eAorb : Aorb = x ^ 4 + y ^ 4 + z ^ 4)
    (eBorb : Borb = x ^ 2 * y ^ 2 + y ^ 2 * z ^ 2 + z ^ 2 * x ^ 2)
    (eS44 : S44 = √35 / 8 * (x ^ 4 - 6 * x ^ 2 * y ^ 2 + y ^ 4)) :
    S44 + √35 / 8 * (y ^ 4 - 6 * y ^ 2 * z ^ 2 + z ^ 4) + √35 / 8 * (z ^ 4 - 6 * z ^ 2 * x ^ 2 + x ^ 4) = √35 / 4 * (Aorb - 3 * Borb) := by
  subst eS44 eBorb eAorb
  ring

/-- The cubic harmonic Kub minus the axial harmonic S₄₀ equals the m = 4 term (5/8)(x⁴ − 6x²y² + y⁴). -/
theorem cubic_harmonic_minus_s40_eq_m4_term (x y z r2 Kub S40 : ℝ) (hx : 0 < x) (hy : 0 < y) (hz : 0 < z)
    (er2 : r2 = x ^ 2 + y ^ 2 + z ^ 2)
    (eKub : Kub = 5 / 2 * (x ^ 4 + y ^ 4 + z ^ 4 - 3 * r2 ^ 2 / 5))
    (eS40 : S40 = (35 * z ^ 4 - 30 * z ^ 2 * r2 + 3 * r2 ^ 2) / 8) :
    Kub - S40 = 5 / 8 * (x ^ 4 - 6 * x ^ 2 * y ^ 2 + y ^ 4) := by
  subst eS40 eKub er2
  ring

end HexadecapoleMomentsAndPotentialOfAn
